import Mathlib

/-!
# Two algebraic steps in a two-component Ginzburg–Landau model of the s to s+is transition

A two-band superconductor is modelled by dimensionless order parameters ψⱼ = ρⱼ exp(iφⱼ), with φ₁ = χ − θ/2 and φ₂ = χ + θ/2. Its uniform energy density is proportional to α(ρ₁² + ρ₂²) + (ρ₁⁴ + ρ₂⁴)/2 − 2ηρ₁ρ₂ cos θ + gρ₁²ρ₂² cos 2θ, where α = T/T₀ − 1, η > 0 and 0 < g < 1. Taken as given: the ground state has ρ₁² = ρ₂² = n, with n = (η − α)/(1 + g) in the s state (θ = 0) and cos θ = η/(2gn) in the s+is state.

In the theorems, es is η, gs is g, and r1, r2 are ρ₁, ρ₂. Further, sg is one Cartesian component of Π = ∇χ − 2πA/Φ₀ (vector potential A, flux quantum Φ₀), and pp is the same component of ∇θ.
-/

open Real

namespace TwoAlgebraicStepsInATwo

/-- At α = α* = −η(1 − g)/(2g), the s-state density (η − α)/(1 + g) equals η/(2g). -/
theorem s_state_density_at_transition (es gs : ℝ) (hes : 0 < es) (hgs : 0 < gs) :
    (es + es * (1 - gs) / (2 * gs)) / (1 + gs) = es / (2 * gs) := by
  field_simp
  ring

/-- For one Cartesian component of Π and ∇θ, the phase part of the gradient term, ρ₁²(Π − ∇θ/2)² + ρ₂²(Π + ∇θ/2)², equals (ρ₁² + ρ₂²)(Π² + (∇θ)²/4) plus the cross term (ρ₂² − ρ₁²) Π ∇θ. -/
theorem phase_gradient_term_in_common_and_relative_phase (r1 r2 sg pp : ℝ) (hr1 : 0 < r1) (hr2 : 0 < r2) :
    r1 ^ 2 * (sg - pp / 2) ^ 2 + r2 ^ 2 * (sg + pp / 2) ^ 2 = (r1 ^ 2 + r2 ^ 2) * (sg ^ 2 + pp ^ 2 / 4) + (r2 ^ 2 - r1 ^ 2) * sg * pp := by
  ring

end TwoAlgebraicStepsInATwo
